import Mathlib

/-!
# Current fluctuations from the additivity principle: parametric integrands and Gallavotti–Cohen symmetry

A chain carries a current between two reservoirs, the left density exceeding the right. Fluctuating hydrodynamics and the additivity principle (stationary optimal profiles) are assumed. D is the diffusivity, sg the noise strength σ(ρ) at density ρ, lam the variable λ conjugate to the rightward transfer, and kk the parameter K of the optimal profile; R=√(1+2Kσ). With integrals running from the right to the left reservoir density, current times chain length is J=∫(D/R)dρ, and λ=∫D(R−1)/σ dρ − 2KJ. The Gallavotti–Cohen reflection is λ→−A−λ, with A=2∫(D/σ)dρ.

The cumulant generating function depends on λ through omz=ω for the symmetric exclusion process (σ=2Dρ(1−ρ); left density na, right density nb; z=e^λ, zmir=e^(−A−λ)). It depends on λ through wk=w for Kipnis–Marchioro–Presutti (KMP) heat conduction (σ=2Dρ², ρ=k_BT; left density ra, right density rb; lmir=−A−λ).
-/

open Real

namespace CurrentFluctuationsFromTheAdditivityPrinciple

/-- For σ > 0 and K > 0, the integrand of λ divided by D, namely (R−1)/σ − 2K/R, equals (1/R − 1)/σ. -/
theorem lambda_integrand_simplifies (sg kk : ℝ) (hsg : 0 < sg) (hkk : 0 < kk) :
    (√(1 + 2 * kk * sg) - 1) / sg - 2 * kk / √(1 + 2 * kk * sg) = (1 / √(1 + 2 * kk * sg) - 1) / sg := by
  grind

/-- For the symmetric exclusion process, ω = na(z−1) + nb(1/z−1) + na·nb(z−1)(1/z−1) is unchanged when z is replaced by zmir = nb(1−na)/(na(1−nb)z). Here z, na and nb are positive, and neither density equals 1. -/
theorem exclusion_omega_invariant_under_reflection (z na nb omz zmir : ℝ) (hz : 0 < z) (hna : 0 < na) (hnb : 0 < nb)
    (hne : na * (1 - nb) * z ≠ 0) (hne1 : zmir ≠ 0)
    (eomz : omz = na * (z - 1) + nb * (1 / z - 1) + na * nb * (z - 1) * (1 / z - 1))
    (ezmir : zmir = nb * (1 - na) / (na * (1 - nb) * z)) :
    na * (zmir - 1) + nb * (1 / zmir - 1) + na * nb * (zmir - 1) * (1 / zmir - 1) = omz := by
  subst ezmir eomz
  grind

/-- For the KMP model with positive reservoir densities ra and rb, w = λ(ra−rb) + λ²·ra·rb is unchanged when λ is replaced by lmir = 1/ra − 1/rb − λ. -/
theorem kmp_w_invariant_under_reflection (ra rb lam lmir wk : ℝ) (hra : 0 < ra) (hrb : 0 < rb)
    (elmir : lmir = 1 / ra - 1 / rb - lam) (ewk : wk = lam * (ra - rb) + lam ^ 2 * ra * rb) :
    lmir * (ra - rb) + lmir ^ 2 * ra * rb = wk := by
  subst ewk elmir
  field_simp
  ring

end CurrentFluctuationsFromTheAdditivityPrinciple
